import Mathlib

/-!
# Ammonia balance in a lithography bay with chemical filters

A lithography bay of constant air volume v receives outdoor make-up air at flow q and recirculated air at flow r. Each stream passes its own filter, which removes the fraction fm (make-up) or fr (recirculation) of the ammonia reaching it. The air is well mixed, and exhaust and leakage together carry away the flow q. Outdoor air has the ammonia concentration co, in mass per volume. People and concrete emit ammonia at the constant total rate g, in mass per time. Surfaces take up ammonia in proportion to its concentration; s is the sum of their uptake velocities times their areas.

Psym = q(1 − fm)co + g is the total ammonia supply, and Lsym = q + fr·r + s is the effective removal flow. The concentration in the bay is y0 at time zero and Csym at time t.
-/

open Real

namespace AmmoniaBalanceInALithographyBay

/-- The concentration that goes exponentially from y0 towards Psym/Lsym, with time constant v/Lsym, satisfies the ammonia balance of the bay. Its time derivative times v equals the supply by make-up air, emission and filtered return air, minus the removal by exhaust air, return air and surfaces. -/
theorem exponential_concentration_satisfies_ammonia_balance (q r fm fr g s v co y0 t Lsym Psym Csym : ℝ) (hq : 0 < q) (hr : 0 < r) (hfm : 0 < fm)
    (hfr : 0 < fr) (hg : 0 < g) (hs : 0 < s) (hv : 0 < v) (hco : 0 < co) (hy0 : 0 < y0)
    (ht : 0 < t) (eLsym : Lsym = q + fr * r + s) (ePsym : Psym = q * (1 - fm) * co + g)
    (eCsym : Csym = Psym / Lsym + (y0 - Psym / Lsym) * exp ((-Lsym) * t / v)) :
    v * deriv (fun t ↦ (q * (1 - fm) * co + g) / (q + fr * r + s) + (y0 - (q * (1 - fm) * co + g) / (q + fr * r + s)) * exp ((-(q + fr * r + s)) * t / v)) t = q * (1 - fm) * co + g + r * (1 - fr) * Csym - (q + r) * Csym - s * Csym := by
  subst eCsym ePsym eLsym
  have hder : HasDerivAt (fun t ↦ (q * (1 - fm) * co + g) / (q + fr * r + s) + (y0 - (q * (1 - fm) * co + g) / (q + fr * r + s)) * exp ((-(q + fr * r + s)) * t / v)) _ t :=
    ((((hasDerivAt_id' _).const_mul (-(q + fr * r + s))).div_const v).exp.const_mul (y0 - (q * (1 - fm) * co + g) / (q + fr * r + s))).const_add ((q * (1 - fm) * co + g) / (q + fr * r + s))
  rw [hder.deriv]
  field_simp
  ring

/-- At time zero, the exponential formula for the ammonia concentration gives the starting value y0. -/
theorem exponential_concentration_at_time_zero (q r fm fr g s v co y0 : ℝ) (hq : 0 < q) (hr : 0 < r) (hfm : 0 < fm) (hfr : 0 < fr)
    (hg : 0 < g) (hs : 0 < s) (hv : 0 < v) (hco : 0 < co) (hy0 : 0 < y0) :
    (q * (1 - fm) * co + g) / (q + fr * r + s) + (y0 - (q * (1 - fm) * co + g) / (q + fr * r + s)) * exp ((-(q + fr * r + s)) * 0 / v) = y0 := by
  norm_num

end AmmoniaBalanceInALithographyBay
